import Mathlib

/-!
# Shear thickening with a stress-dependent jamming fraction: slopes of shear rate and viscosity

A suspension of solids volume fraction φ is in steady shear at stress s. Its viscosity, stress divided by shear rate, is assumed to be η₀/(φ_J − φ)², with flow for φ < φ_J. The jamming fraction is φ_J = φ₀ − Df, where f = exp(−s*/s), D = φ₀ − φₘ > 0, and φ₀ and φₘ are the frictionless and frictional jamming fractions; s* is a stress scale and η₀ a viscosity scale.

In the theorems, x = s/s* is the reduced stress and d = (φ₀ − φ)/D the reduced distance below frictionless jamming. The shear rate in units of s*D²/η₀ is then Γ(x) = x(d − exp(−1/x))². The variable u stands for f = exp(−1/x), which tends to 0 at zero stress; the viscosity relative to its zero-stress value is 1/(1 − u/d)².
-/

open Real

namespace ShearThickeningWithAStressDependent

/-- For x > 0 and d > 0, the derivative of the reduced shear rate Γ with respect to the reduced stress x is (d − exp(−1/x))·(d − exp(−1/x)(1 + 2/x)). -/
theorem reduced_shear_rate_deriv_stress_factorization (x d : ℝ) (hx : 0 < x) (hd : 0 < d) :
    deriv (fun x ↦ x * (d - exp ((-1) / x)) ^ 2) x = (d - exp ((-1) / x)) * (d - exp ((-1) / x) * (1 + 2 / x)) := by
  have hder : HasDerivAt (fun x ↦ x * (d - exp ((-1) / x)) ^ 2) _ x :=
    (hasDerivAt_id' _).fun_mul ((((hasDerivAt_const _ (-1)).fun_div (hasDerivAt_id' _) (by positivity)).exp.const_sub d).fun_pow 2)
  rw [hder.deriv]
  field_simp
  ring

/-- For d > 0, the relative viscosity 1/(1 − u/d)² has derivative 2/d with respect to u at the zero-stress value u = 0. -/
theorem relative_viscosity_initial_slope_eq_two_div_d (d : ℝ) (hd : 0 < d) (hne : (1 - 0 / d) ^ 2 ≠ 0) :
    deriv (fun u ↦ 1 / (1 - u / d) ^ 2) 0 = 2 / d := by
  have hder : HasDerivAt (fun u ↦ 1 / (1 - u / d) ^ 2) _ 0 :=
    (hasDerivAt_const _ 1).fun_div ((((hasDerivAt_id' _).div_const d).const_sub 1).fun_pow 2) (by positivity)
  rw [hder.deriv]
  ring

end ShearThickeningWithAStressDependent
